import Mathlib

/-!
# Retiming speed-up with register overhead

Retiming moves the registers of a synchronous circuit to shorten its clock period. With ideal registers, which take no time, the period is p before retiming and q after it, where q is the least period that retiming can reach. The ideal speed-up is p / q. Real registers need a time t per transfer, the sum of the time from the clock edge to a settled output and the time for which the input must be settled before the next edge. This overhead is taken to be the same for all registers and independent of the retiming. The periods are then p + t and q + t, and the speed-up is (p + t) / (q + t).
-/

open Real

namespace RetimingSpeedUpWithRegisterOverhead

/-- For positive periods and a positive overhead t, the speed-up equals 1 plus the ideal gain p / q − 1 divided by 1 + t / q. -/
theorem speedup_eq_one_add_ideal_gain_div (p q t : ℝ) (hp : 0 < p) (hq : 0 < q) (ht : 0 < t) :
    (p + t) / (q + t) = 1 + (p / q - 1) / (1 + t / q) := by
  field_simp
  ring

/-- The derivative of the speed-up with respect to the register overhead, taken at zero overhead, is −(p / q − 1) / q. -/
theorem deriv_speedup_at_zero_overhead (p q : ℝ) (hp : 0 < p) (hq : 0 < q) (hne : q + 0 ≠ 0) :
    deriv (fun t ↦ (p + t) / (q + t)) 0 = (-(p / q - 1)) / q := by
  have hder : HasDerivAt (fun t ↦ (p + t) / (q + t)) _ 0 :=
    ((hasDerivAt_id' _).const_add p).fun_div ((hasDerivAt_id' _).const_add q) (by positivity)
  rw [hder.deriv]
  field_simp
  ring

end RetimingSpeedUpWithRegisterOverhead
